import Mathlib

/-!
# Thermal occupations of free particles and the overlap rate of two fermionic thermal vacua

Free bosons or fermions are in grand canonical equilibrium at temperature T and chemical potential μ. For a mode of energy ε, x = (ε − μ)/(k_B T). Its partition function z(x) is 1/(1 − exp(−x)) for bosons and 1 + exp(−x) for fermions; its mean occupation is −d ln z/dx.

A thermal state can be written as a Fock vacuum with twice as many modes. For two temperatures T₁, T₂, the overlap of these vacua decays exponentially with volume. For degenerate fermions with a common μ > 0, the rate is γ₀ = (π²/6) D(μ) [1/(2β₁) + 1/(2β₂) − 2/(β₁ + β₂)], taken as given here, where βᵢ = 1/(k_B Tᵢ) and D(μ) is the density of states per volume at μ. The symbols x1 = k_B T₁ and x2 = k_B T₂ denote thermal energies, not values of x.
-/

open Real

namespace ThermalOccupationsOfFreeParticlesAnd

/-- For a boson mode with x > 0 and z(x) = 1/(1 − exp(−x)), the mean occupation −d ln z/dx equals the Bose–Einstein value 1/(exp(x) − 1). -/
theorem boson_mean_occupation_eq_bose_einstein (x : ℝ) (hx : 0 < x) (hne : 1 - exp (-x) ≠ 0) (hne1 : exp x - 1 ≠ 0) :
    -deriv (fun x ↦ log (1 / (1 - exp (-x)))) x = 1 / (exp x - 1) := by
  have hder : HasDerivAt (fun x ↦ log (1 / (1 - exp (-x)))) _ x :=
    ((hasDerivAt_const _ 1).fun_div ((hasDerivAt_id' _).fun_neg.exp.const_sub 1) hne).log (by positivity)
  rw [hder.deriv]
  simp only [Real.exp_add, Real.exp_sub, Real.exp_neg]
  field_simp
  ring

/-- For a fermion mode above the chemical potential (x > 0) with z(x) = 1 + exp(−x), the mean occupation −d ln z/dx equals the Fermi–Dirac value 1/(exp(x) + 1). -/
theorem fermion_mean_occupation_eq_fermi_dirac (x : ℝ) (hx : 0 < x) :
    -deriv (fun x ↦ log (1 + exp (-x))) x = 1 / (exp x + 1) := by
  have hder : HasDerivAt (fun x ↦ log (1 + exp (-x))) _ x :=
    ((hasDerivAt_id' _).fun_neg.exp.const_add 1).log (by positivity)
  rw [hder.deriv]
  simp only [Real.exp_add, Real.exp_sub, Real.exp_neg]
  field_simp

/-- For positive thermal energies x1 and x2, the expression (π²/6) [x1/2 + x2/2 − 2/(1/x1 + 1/x2)] for γ₀/D(μ) equals (π²/12) (x1 − x2)²/(x1 + x2). -/
theorem degenerate_fermion_overlap_rate_closed_form (x1 x2 : ℝ) (hx1 : 0 < x1) (hx2 : 0 < x2) :
    π ^ 2 / 6 * (x1 / 2 + x2 / 2 - 2 / (1 / x1 + 1 / x2)) = π ^ 2 / 12 * (x1 - x2) ^ 2 / (x1 + x2) := by
  field_simp
  ring

end ThermalOccupationsOfFreeParticlesAnd
